import Mathlib

/-!
# Critical thickness of a strained film on a free membrane

A (001) cubic film lies on a flat membrane that slides without friction. Strains are small, elastic and uniform in each layer. cA and cB are the elastic constants C₁₁ and C₁₂, and ex is the equal in-plane strain. Both layers have biaxial modulus m. The stress-free film's in-plane lattice parameter exceeds the membrane's by the fraction g. Film and membrane have thicknesses y and z; s is the film strain and s + g the membrane strain in the coherent state.

Misfit dislocations form two orthogonal arrays, with constant energy Λ per length and in-plane edge component b. With k = Λ/(m·b), the critical film thickness is k/(g − k/z) for g > k/z. Only in `critical_thickness_near_threshold_membrane`, y is the critical thickness k/g on an unlimited substrate, and the membrane thickness is y(1 + x).
-/

open Real

namespace CriticalThicknessOfAStrainedFilm

/-- For equal in-plane strains ex and the normal strain −2·cB·ex/cA, the cubic elastic energy density equals the biaxial modulus cA + cB − 2cB²/cA times ex². -/
theorem biaxial_strain_energy_density (cA cB ex : ℝ) (hcA : 0 < cA) (hcB : 0 < cB) (hex : 0 < ex) :
    cA * (2 * ex ^ 2 + ((-2) * cB * ex / cA) ^ 2) / 2 + cB * (ex ^ 2 + 2 * ex * ((-2) * cB * ex / cA)) = (cA + cB - 2 * cB ^ 2 / cA) * ex ^ 2 := by
  field_simp
  ring

/-- The coherent elastic energy per area, as a function of the film strain s, has zero derivative at s = −g·z/(y + z). -/
theorem coherent_energy_stationary_at_film_strain (m g y z : ℝ) (hm : 0 < m) (hg : 0 < g) (hy : 0 < y) (hz : 0 < z) :
    deriv (fun s ↦ m * (y * s ^ 2 + z * (s + g) ^ 2)) ((-g) * z / (y + z)) = 0 := by
  have hder : HasDerivAt (fun s ↦ m * (y * s ^ 2 + z * (s + g) ^ 2)) _ ((-g) * z / (y + z)) :=
    ((((hasDerivAt_id' _).fun_pow 2).const_mul y).fun_add ((((hasDerivAt_id' _).add_const g).fun_pow 2).const_mul z)).const_mul m
  rw [hder.deriv]
  field_simp
  ring

/-- At the film strain −g·z/(y + z), the coherent elastic energy per area is m·g²·y·z/(y + z). -/
theorem coherent_energy_per_area (m g y z : ℝ) (hm : 0 < m) (hg : 0 < g) (hy : 0 < y) (hz : 0 < z) :
    m * (y * ((-g) * z / (y + z)) ^ 2 + z * ((-g) * z / (y + z) + g) ^ 2) = m * g ^ 2 * y * z / (y + z) := by
  field_simp
  ring

/-- For a membrane thicker than y by the fraction x, the critical film thickness is y(1/x + 1), where y is the critical thickness on an unlimited substrate. -/
theorem critical_thickness_near_threshold_membrane (y x : ℝ) (hy : 0 < y) (hx : 0 < x) (hne : y * (1 + x) - y ≠ 0) :
    y * (y * (1 + x)) / (y * (1 + x) - y) = y * (1 / x + 1) := by
  grind

/-- The local scaling exponent of the critical film thickness with the mismatch g, at fixed z and k, is −1/(1 − k/(g·z)). -/
theorem critical_thickness_mismatch_exponent (g z k : ℝ) (hg : 0 < g) (hz : 0 < z) (hk : 0 < k) (hne : g - k / z ≠ 0)
    (hne1 : 1 - k / (g * z) ≠ 0) :
    g * deriv (fun g ↦ log (k / (g - k / z))) g = (-1) / (1 - k / (g * z)) := by
  have hder : HasDerivAt (fun g ↦ log (k / (g - k / z))) _ g :=
    ((hasDerivAt_const _ k).fun_div ((hasDerivAt_id' _).sub_const (k / z)) hne).log (by positivity)
  rw [hder.deriv]
  field_simp
  ring

/-- The local scaling exponent of the critical film thickness with the membrane thickness z, at fixed g and k, is −(k/(g·z))/(1 − k/(g·z)). -/
theorem critical_thickness_membrane_exponent (g z k : ℝ) (hg : 0 < g) (hz : 0 < z) (hk : 0 < k) (hne : g - k / z ≠ 0)
    (hne1 : 1 - k / (g * z) ≠ 0) :
    z * deriv (fun z ↦ log (k / (g - k / z))) z = (-(k / (g * z))) / (1 - k / (g * z)) := by
  have hder : HasDerivAt (fun z ↦ log (k / (g - k / z))) _ z :=
    ((hasDerivAt_const _ k).fun_div (((hasDerivAt_const _ k).fun_div (hasDerivAt_id' _) (by positivity)).const_sub g) hne).log (by positivity)
  rw [hder.deriv]
  field_simp
  ring

end CriticalThicknessOfAStrainedFilm
